import Mathlib

/-!
# Rate constants of a slow release step before electron transfer, from plateau current and half-wave potential

In solution, a complex Y releases a reducible form O (rate constant kfs, reverse kbs; concentrations cY, cO). At an electrode, O reversibly takes up one electron to give R. A sweep towards negative potentials gives a current plateau.

For fast interconversion, K = k_f/k_b ≪ 1 and negligible depletion of Y, the wave gives k_b = fs·vs·exp(−2(us + fs·es)), K = cs/(hs·√k_b) and k_f = K·k_b. Here fs is F/(RT), vs the geometric mean sweep rate, es the mean half-wave potential minus the formal potential of O/R, and cs the mean plateau current. hs is F·A·C·√D, with disc area A, total concentration C and diffusion coefficient D. us is the value of −fs·(E − E⁰) − ½ ln(k_b/(fs·v)) at half the plateau current, for potential E, formal potential E⁰ and sweep rate v. All named variables are taken as positive, including es.
-/

open Real

namespace RateConstantsOfASlowRelease

/-- The net rate of release of O from Y, multiplied by 1 + K, equals −(kfs + kbs) times the departure from chemical equilibrium, cO − K·cY. Here K is kfs/kbs. -/
theorem net_release_rate_proportional_to_departure_from_equilibrium (kfs kbs cY cO : ℝ) (hkfs : 0 < kfs) (hkbs : 0 < kbs) (hcY : 0 < cY) (hcO : 0 < cO) :
    (kfs * cY - kbs * cO) * (1 + kfs / kbs) = (-(kfs + kbs)) * (cO - kfs / kbs * cY) := by
  field_simp
  ring

/-- The derivative of ln k_b with respect to es, the half-wave potential relative to the formal potential, is −2F/(RT). -/
theorem deriv_log_kb_wrt_half_wave_offset (fs es vs us : ℝ) (hfs : 0 < fs) (hes : 0 < es) (hvs : 0 < vs) (hus : 0 < us) :
    deriv (fun es ↦ log (fs * vs * exp ((-2) * (us + fs * es)))) es = (-2) * fs := by
  have hder : HasDerivAt (fun es ↦ log (fs * vs * exp ((-2) * (us + fs * es)))) _ es :=
    (((((hasDerivAt_id' _).const_mul fs).const_add us).const_mul (-2)).exp.const_mul (fs * vs)).log (by positivity)
  rw [hder.deriv]
  field_simp

/-- At fixed plateau current, the derivative of ln K with respect to es, the half-wave potential relative to the formal potential, is F/(RT). -/
theorem deriv_log_equilibrium_constant_wrt_half_wave_offset (fs es vs us cs hs : ℝ) (hfs : 0 < fs) (hes : 0 < es) (hvs : 0 < vs) (hus : 0 < us)
    (hcs : 0 < cs) (hhs : 0 < hs) :
    deriv (fun es ↦ log (cs / (hs * √(fs * vs * exp ((-2) * (us + fs * es)))))) es = fs := by
  have hder : HasDerivAt (fun es ↦ log (cs / (hs * √(fs * vs * exp ((-2) * (us + fs * es)))))) _ es :=
    ((hasDerivAt_const _ cs).fun_div (((((((hasDerivAt_id' _).const_mul fs).const_add us).const_mul (-2)).exp.const_mul (fs * vs)).sqrt (by positivity)).const_mul hs) (by positivity)).log (by positivity)
  rw [hder.deriv]
  field_simp
  rw [Real.sq_sqrt (by positivity)]
  ring

/-- At fixed plateau current, the derivative of ln k_f with respect to es, the half-wave potential relative to the formal potential, is −F/(RT). -/
theorem deriv_log_kf_wrt_half_wave_offset (fs es vs us cs hs : ℝ) (hfs : 0 < fs) (hes : 0 < es) (hvs : 0 < vs) (hus : 0 < us)
    (hcs : 0 < cs) (hhs : 0 < hs) :
    deriv (fun es ↦ log (cs / (hs * √(fs * vs * exp ((-2) * (us + fs * es)))) * (fs * vs * exp ((-2) * (us + fs * es))))) es = -fs := by
  have hder : HasDerivAt (fun es ↦ log (cs / (hs * √(fs * vs * exp ((-2) * (us + fs * es)))) * (fs * vs * exp ((-2) * (us + fs * es))))) _ es :=
    (((hasDerivAt_const _ cs).fun_div (((((((hasDerivAt_id' _).const_mul fs).const_add us).const_mul (-2)).exp.const_mul (fs * vs)).sqrt (by positivity)).const_mul hs) (by positivity)).fun_mul (((((hasDerivAt_id' _).const_mul fs).const_add us).const_mul (-2)).exp.const_mul (fs * vs))).log (by positivity)
  rw [hder.deriv]
  field_simp
  rw [Real.sq_sqrt (by positivity)]
  ring

end RateConstantsOfASlowRelease
